import Mathlib

/-!
# The oxygen-pressure boundary between a metal film and its oxide

A film containing ns moles of metal atoms exchanges oxygen with an ideal-gas reservoir at fixed temperature and pressure: M + (ys/2) O₂ ⇌ MO_ys. Metal and oxide are pure bulk solids, taken at their standard molar Gibbs energies gM and gO; xi is the amount of metal oxidised. Rs is the gas constant, Ts the temperature, ps the O₂ partial pressure, pz the standard pressure and muS the standard chemical potential of O₂. The film minimises Φ = G − μN, with Gibbs energy G, O₂ content N = ys·xi/2 and μ = muS + Rs·Ts·ln(ps/pz). Both solids coexist at the pressure p_eq given by ln(p_eq/pz) = 2ΔG_f/(ys·Rs·Ts), where ΔG_f = ΔH_f − Ts·ΔS_f is the standard formation Gibbs energy per mole of metal. Hs and Ss are ΔH_f and ΔS_f at unit temperature (Ts = 1), and Cs is the reaction's heat-capacity change, taken constant.
-/

open Real

namespace TheOxygenPressureBoundaryBetweenA

/-- The derivative of the film's potential Φ with respect to the oxidised amount xi is gO − gM − (ys/2)·muS − (ys/2)·Rs·Ts·ln(ps/pz). This is the Gibbs energy of the oxidation reaction, and it does not depend on xi. -/
theorem film_potential_slope_eq_reaction_gibbs_energy (Rs Ts ps pz ys ns xi gM gO muS : ℝ) (hRs : 0 < Rs) (hTs : 0 < Ts) (hps : 0 < ps)
    (hpz : 0 < pz) (hys : 0 < ys) (hns : 0 < ns) (hxi : 0 < xi) :
    deriv (fun xi ↦ (ns - xi) * gM + xi * gO - ys * xi / 2 * (muS + Rs * Ts * log (ps / pz))) xi = gO - gM - ys * muS / 2 - ys / 2 * Rs * Ts * log (ps / pz) := by
  have hder : HasDerivAt (fun xi ↦ (ns - xi) * gM + xi * gO - ys * xi / 2 * (muS + Rs * Ts * log (ps / pz))) _ xi :=
    ((((hasDerivAt_id' _).const_sub ns).mul_const gM).fun_add ((hasDerivAt_id' _).mul_const gO)).fun_sub ((((hasDerivAt_id' _).const_mul ys).div_const 2).mul_const (muS + Rs * Ts * log (ps / pz)))
  rw [hder.deriv]
  ring

/-- With ΔH_f = Hs + Cs·(Ts − 1) and ΔS_f = Ss + Cs·ln Ts, the derivative with respect to Ts of 2ΔG_f/(ys·Rs·Ts), the expression for ln(p_eq/pz), equals −2ΔH_f/(ys·Rs·Ts²). -/
theorem log_boundary_pressure_temperature_derivative (Rs Ts ys Hs Ss Cs : ℝ) (hRs : 0 < Rs) (hTs : 0 < Ts) (hys : 0 < ys) :
    deriv (fun Ts ↦ 2 * (Hs + Cs * (Ts - 1) - Ts * (Ss + Cs * log Ts)) / (ys * Rs * Ts)) Ts = (-2) * (Hs + Cs * (Ts - 1)) / (ys * Rs * Ts ^ 2) := by
  have hder : HasDerivAt (fun Ts ↦ 2 * (Hs + Cs * (Ts - 1) - Ts * (Ss + Cs * log Ts)) / (ys * Rs * Ts)) _ Ts :=
    ((((((hasDerivAt_id' _).sub_const 1).const_mul Cs).const_add Hs).fun_sub ((hasDerivAt_id' _).fun_mul ((((hasDerivAt_id' _).log (by positivity)).const_mul Cs).const_add Ss))).const_mul 2).fun_div ((hasDerivAt_id' _).const_mul (ys * Rs)) (by positivity)
  rw [hder.deriv]
  field_simp
  ring

end TheOxygenPressureBoundaryBetweenA
